import Mathlib

/-!
# Clean-off of site-blocking ligands by dissociating hydrogen

Ligand fragments on a nickel surface each block one adsorption site. H₂ dissociates on two free sites, with k · (free fraction)² events per surface site and unit time and constant k. Each adsorbed H atom removes one fragment as a volatile product, which frees both their sites. The removal rate per surface site is r times the product of the hydrogen and fragment coverages.

V is the free fraction at time t in the limit of prompt removal (r → ∞), and v0 is its initial value. For finite r, hb is an upper bound on the hydrogen coverage up to a chosen time before clean-off; V1 is the value of V at that time, and eta is the prefactor 2k·V1²/(r(1 − V1)) of hb. G is the free fraction after clean-off, when hydrogen fills the surface; for G, t is counted from the clean-off.
-/

open Real

namespace CleanOffOfSiteBlockingLigands

/-- The free fraction V = v0/(1 − 2k·v0·t) grows at the rate 2k·V². -/
theorem free_fraction_growth_rate_under_prompt_removal (k v0 t V : ℝ) (hk : 0 < k) (hv0 : 0 < v0) (ht : 0 < t) (hne : 1 - 2 * k * v0 * t ≠ 0)
    (eV : V = v0 / (1 - 2 * k * v0 * t)) :
    deriv (fun t ↦ v0 / (1 - 2 * k * v0 * t)) t = 2 * k * V ^ 2 := by
  subst eV
  have hder : HasDerivAt (fun t ↦ v0 / (1 - 2 * k * v0 * t)) _ t :=
    (hasDerivAt_const _ v0).fun_div (((hasDerivAt_id' _).const_mul (2 * k * v0)).const_sub 1) hne
  rw [hder.deriv]
  field_simp
  ring

/-- The bound hb on the hydrogen coverage changes at the rate 2k·V1² − r(1 − V1)·hb, a constant supply minus a loss proportional to hb. -/
theorem hydrogen_coverage_bound_rate_equation (k t r V1 eta hb : ℝ) (hk : 0 < k) (ht : 0 < t) (hr : 0 < r) (hV1 : 0 < V1)
    (hne : r * (1 - V1) ≠ 0) (eeta : eta = 2 * k * V1 ^ 2 / (r * (1 - V1)))
    (ehb : hb = eta * (1 - exp ((-r) * (1 - V1) * t))) :
    deriv (fun t ↦ 2 * k * V1 ^ 2 / (r * (1 - V1)) * (1 - exp ((-r) * (1 - V1) * t))) t = 2 * k * V1 ^ 2 - r * (1 - V1) * hb := by
  subst ehb eeta
  have hder : HasDerivAt (fun t ↦ 2 * k * V1 ^ 2 / (r * (1 - V1)) * (1 - exp ((-r) * (1 - V1) * t))) _ t :=
    (((hasDerivAt_id' _).const_mul ((-r) * (1 - V1))).exp.const_sub 1).const_mul (2 * k * V1 ^ 2 / (r * (1 - V1)))
  rw [hder.deriv]
  grind

/-- Under prompt removal, the square of the free fraction grows at the rate 4k·V times V² itself. -/
theorem squared_free_fraction_growth_rate (k v0 t V : ℝ) (hk : 0 < k) (hv0 : 0 < v0) (ht : 0 < t) (hne : 1 - 2 * k * v0 * t ≠ 0)
    (eV : V = v0 / (1 - 2 * k * v0 * t)) :
    deriv (fun t ↦ (v0 / (1 - 2 * k * v0 * t)) ^ 2) t = 4 * k * V * V ^ 2 := by
  subst eV
  have hder : HasDerivAt (fun t ↦ (v0 / (1 - 2 * k * v0 * t)) ^ 2) _ t :=
    ((hasDerivAt_const _ v0).fun_div (((hasDerivAt_id' _).const_mul (2 * k * v0)).const_sub 1) hne).fun_pow 2
  rw [hder.deriv]
  grind

/-- After clean-off, the free fraction G = 1/(1 + 2k·t) has the time derivative −2k·G². -/
theorem free_fraction_decay_rate_after_clean_off (k t G : ℝ) (hk : 0 < k) (ht : 0 < t) (eG : G = 1 / (1 + 2 * k * t)) :
    deriv (fun t ↦ 1 / (1 + 2 * k * t)) t = (-2) * k * G ^ 2 := by
  subst eG
  have hder : HasDerivAt (fun t ↦ 1 / (1 + 2 * k * t)) _ t :=
    (hasDerivAt_const _ 1).fun_div (((hasDerivAt_id' _).const_mul (2 * k)).const_add 1) (by positivity)
  rw [hder.deriv]
  field_simp
  ring

end CleanOffOfSiteBlockingLigands
